import Mathlib

/-!
# Bare dangling bonds at the silicon–oxide interface during an anneal

Dangling bonds between silicon and its oxide are identical, independent sites, either bare or capped by hydrogen. H₂ caps a bare site and releases atomic hydrogen; a capped site dissociates into a bare site and atomic hydrogen, which leaves without reacting again. Temperature and H₂ concentration are constant during the anneal.

A bare site is capped with probability a per unit time, and a capped site dissociates with probability kd per unit time. The bare fraction is u at time t and u0 at the start; its steady value is uinf = kd/(a + kd).

The rates follow Arrhenius laws, a = Af·H·exp(−b·Ef) and kd = Adis·exp(−b·Es), where H is the H₂ concentration, b = 1/(k_B·T), Af and Adis are constant prefactors, and Ef and Es are the barriers of passivation and dissociation. The ratio a/kd is rho.
-/

open Real

namespace BareDanglingBondsAtTheSilicon

/-- The exponential expression for the bare fraction satisfies the rate equation in which passivation removes bare sites and dissociation of capped sites supplies them. -/
theorem bare_fraction_satisfies_rate_equation (a kd t u0 u : ℝ) (ha : 0 < a) (hkd : 0 < kd) (ht : 0 < t) (hu0 : 0 < u0)
    (eu : u = kd / (a + kd) + (u0 - kd / (a + kd)) * exp ((-(a + kd)) * t)) :
    deriv (fun t ↦ kd / (a + kd) + (u0 - kd / (a + kd)) * exp ((-(a + kd)) * t)) t = (-a) * u + kd * (1 - u) := by
  subst eu
  have hder : HasDerivAt (fun t ↦ kd / (a + kd) + (u0 - kd / (a + kd)) * exp ((-(a + kd)) * t)) _ t :=
    (((hasDerivAt_id' _).const_mul (-(a + kd))).exp.const_mul (u0 - kd / (a + kd))).const_add (kd / (a + kd))
  rw [hder.deriv]
  field_simp
  ring

/-- At time zero, the expression for the bare fraction equals the initial bare fraction u0. -/
theorem bare_fraction_at_time_zero (a kd u0 : ℝ) (ha : 0 < a) (hkd : 0 < kd) (hu0 : 0 < u0) :
    kd / (a + kd) + (u0 - kd / (a + kd)) * exp ((-(a + kd)) * 0) = u0 := by
  norm_num

/-- The simplified steady bare fraction kd/a exceeds the full value kd/(a + kd) by the relative amount kd/a. -/
theorem relative_error_of_simplified_steady_fraction (a kd : ℝ) (ha : 0 < a) (hkd : 0 < kd) :
    (kd / a - kd / (a + kd)) / (kd / (a + kd)) = kd / a := by
  field_simp
  ring

/-- With the passivation rate set to zero, as in vacuum, the expression for the bare fraction becomes one minus the initial capped fraction times a decaying exponential with rate kd. -/
theorem bare_fraction_without_passivation (kd t u0 : ℝ) (hkd : 0 < kd) (ht : 0 < t) (hu0 : 0 < u0) (hne : 0 + kd ≠ 0) :
    kd / (0 + kd) + (u0 - kd / (0 + kd)) * exp ((-(0 + kd)) * t) = 1 - (1 - u0) * exp ((-kd) * t) := by
  field_simp
  ring

/-- At fixed temperature, the derivative of the logarithm of the steady bare fraction with respect to the logarithm of the H₂ concentration is −(1 − uinf). -/
theorem steady_bare_fraction_sensitivity_to_hydrogen (b Af Adis H Ef Es rho uinf : ℝ) (hb : 0 < b) (hAf : 0 < Af) (hAdis : 0 < Adis)
    (hH : 0 < H) (hEf : 0 < Ef) (hEs : 0 < Es)
    (erho : rho = Af * H / Adis * exp (b * (Es - Ef))) (euinf : uinf = 1 / (1 + rho)) :
    H * deriv (fun H ↦ log (1 / (1 + Af * H / Adis * exp (b * (Es - Ef))))) H = -(1 - uinf) := by
  subst euinf erho
  have hder : HasDerivAt (fun H ↦ log (1 / (1 + Af * H / Adis * exp (b * (Es - Ef))))) _ H :=
    ((hasDerivAt_const _ 1).fun_div (((((hasDerivAt_id' _).const_mul Af).div_const Adis).mul_const (exp (b * (Es - Ef)))).const_add 1) (by positivity)).log (by positivity)
  rw [hder.deriv]
  field_simp
  ring

end BareDanglingBondsAtTheSilicon
